import Mathlib

/-!
# Hückel transmission through alternant molecules and azulene

Independent electrons cross a Hückel π system (uniform site energy α, bond integral β) coherently between two leads, each adding a self-energy −iγ (γ > 0) to its contact atom, r or s. The isolated molecule's real Green's function has elements ga = g_rr, gb = g_ss and gx = g_rs. With w = γ and Del = ga·gb − gx², the transmission per spin is taken as T = 4w²gx²/Dsq, where Dsq = 1 + w²(ga² + gb² + 2gx²) + w⁴Del² is |det(1 + iγg)|² on the contact block. In theorems with w as the only variable, the energy is α, w = γ/|β|, and the numerical Green's function elements are inputs in units of 1/|β|. Azulene is a ten-membered ring with the bridge 3a–8a; atoms 1, 3, 4, 6 and 8 are starred, the others unstarred.
-/

open Real

namespace HCkelTransmissionThroughAlternantMolecules

/-- The denominator Dsq of the transmission equals its numerator 4w²gx² plus the two squares (1 + w²Del)² and w²(ga − gb)². -/
theorem transmission_denominator_eq_numerator_add_squares (ga gb gx w Del Dsq : ℝ) (hw : 0 < w) (eDel : Del = ga * gb - gx ^ 2)
    (eDsq : Dsq = 1 + w ^ 2 * (ga ^ 2 + gb ^ 2 + 2 * gx ^ 2) + w ^ 4 * Del ^ 2) :
    Dsq = 4 * w ^ 2 * gx ^ 2 + (1 + w ^ 2 * Del) ^ 2 + w ^ 2 * (ga - gb) ^ 2 := by
  subst eDsq eDel
  ring

/-- When both diagonal elements vanish, as in a non-singular alternant at energy α, the transmission reduces to 4z²/(1 + z²)² with z = w·|gx|. -/
theorem transmission_of_vanishing_diagonal_elements (gx w : ℝ) (hw : 0 < w)
    (hne : 1 + w ^ 2 * (0 ^ 2 + 0 ^ 2 + 2 * gx ^ 2) + w ^ 4 * (0 * 0 - gx ^ 2) ^ 2 ≠ 0)
    (hne1 : (1 + (w * gx) ^ 2) ^ 2 ≠ 0) :
    4 * w ^ 2 * gx ^ 2 / (1 + w ^ 2 * (0 ^ 2 + 0 ^ 2 + 2 * gx ^ 2) + w ^ 4 * (0 * 0 - gx ^ 2) ^ 2) = 4 * (w * gx) ^ 2 / (1 + (w * gx) ^ 2) ^ 2 := by
  ring

/-- With zero diagonal elements and an off-diagonal element of modulus 1/2, as for ortho or para contacts on benzene, the transmission is 16w²/(4 + w²)². -/
theorem transmission_benzene_ortho_para (w : ℝ) (hw : 0 < w)
    (hne : 1 + w ^ 2 * (0 ^ 2 + 0 ^ 2 + 2 * (1 / 2) ^ 2) + w ^ 4 * (0 * 0 - (1 / 2) ^ 2) ^ 2 ≠ 0) :
    4 * w ^ 2 * (1 / 2) ^ 2 / (1 + w ^ 2 * (0 ^ 2 + 0 ^ 2 + 2 * (1 / 2) ^ 2) + w ^ 4 * (0 * 0 - (1 / 2) ^ 2) ^ 2) = 16 * w ^ 2 / (4 + w ^ 2) ^ 2 := by
  field_simp
  ring

/-- With diagonal elements 0 and 1/2 and an off-diagonal element of modulus 1/2, as for azulene contacted at an unstarred atom and at atom 1 or 3, the transmission is 16w²/(16 + 12w² + w⁴). -/
theorem transmission_azulene_across_classes_positive_diagonal (w : ℝ) (hw : 0 < w)
    (hne : 1 + w ^ 2 * (0 ^ 2 + (1 / 2) ^ 2 + 2 * (1 / 2) ^ 2) + w ^ 4 * (0 * (1 / 2) - (1 / 2) ^ 2) ^ 2 ≠ 0) :
    4 * w ^ 2 * (1 / 2) ^ 2 / (1 + w ^ 2 * (0 ^ 2 + (1 / 2) ^ 2 + 2 * (1 / 2) ^ 2) + w ^ 4 * (0 * (1 / 2) - (1 / 2) ^ 2) ^ 2) = 16 * w ^ 2 / (16 + 12 * w ^ 2 + w ^ 4) := by
  field_simp
  ring

/-- With diagonal elements 0 and −1/2 and an off-diagonal element of modulus 1/2, as for azulene contacted at an unstarred atom and at atom 4, 6 or 8, the transmission is 16w²/(16 + 12w² + w⁴). -/
theorem transmission_azulene_across_classes_negative_diagonal (w : ℝ) (hw : 0 < w)
    (hne : 1 + w ^ 2 * (0 ^ 2 + ((-1) / 2) ^ 2 + 2 * (1 / 2) ^ 2) + w ^ 4 * (0 * ((-1) / 2) - (1 / 2) ^ 2) ^ 2 ≠ 0) :
    4 * w ^ 2 * (1 / 2) ^ 2 / (1 + w ^ 2 * (0 ^ 2 + ((-1) / 2) ^ 2 + 2 * (1 / 2) ^ 2) + w ^ 4 * (0 * ((-1) / 2) - (1 / 2) ^ 2) ^ 2) = 16 * w ^ 2 / (16 + 12 * w ^ 2 + w ^ 4) := by
  field_simp
  ring

/-- For one starred and one unstarred contact, the denominator 16 + 12w² + w⁴ of azulene's transmission exceeds the denominator (4 + w²)² for the ring without its bridge by 4w². -/
theorem azulene_denominator_sub_bare_ring_denominator (w : ℝ) (hw : 0 < w) :
    16 + 12 * w ^ 2 + w ^ 4 - (4 + w ^ 2) ^ 2 = 4 * w ^ 2 := by
  ring

/-- With both diagonal elements 1/2 and off-diagonal element −1/2, as for azulene contacted at atoms 1 and 3, the transmission is w²/(1 + w²). -/
theorem transmission_azulene_starred_pair_positive_diagonal (w : ℝ) (hw : 0 < w)
    (hne : 1 + w ^ 2 * ((1 / 2) ^ 2 + (1 / 2) ^ 2 + 2 * ((-1) / 2) ^ 2) + w ^ 4 * (1 / 2 * (1 / 2) - ((-1) / 2) ^ 2) ^ 2 ≠ 0) :
    4 * w ^ 2 * ((-1) / 2) ^ 2 / (1 + w ^ 2 * ((1 / 2) ^ 2 + (1 / 2) ^ 2 + 2 * ((-1) / 2) ^ 2) + w ^ 4 * (1 / 2 * (1 / 2) - ((-1) / 2) ^ 2) ^ 2) = w ^ 2 / (1 + w ^ 2) := by
  ring

/-- With both diagonal elements −1/2 and an off-diagonal element of modulus 1/2, as for azulene contacted at two of the atoms 4, 6 and 8, the transmission is w²/(1 + w²). -/
theorem transmission_azulene_starred_pair_negative_diagonal (w : ℝ) (hw : 0 < w)
    (hne : 1 + w ^ 2 * (((-1) / 2) ^ 2 + ((-1) / 2) ^ 2 + 2 * (1 / 2) ^ 2) + w ^ 4 * ((-1) / 2 * ((-1) / 2) - (1 / 2) ^ 2) ^ 2 ≠ 0) :
    4 * w ^ 2 * (1 / 2) ^ 2 / (1 + w ^ 2 * (((-1) / 2) ^ 2 + ((-1) / 2) ^ 2 + 2 * (1 / 2) ^ 2) + w ^ 4 * ((-1) / 2 * ((-1) / 2) - (1 / 2) ^ 2) ^ 2) = w ^ 2 / (1 + w ^ 2) := by
  ring

end HCkelTransmissionThroughAlternantMolecules
